import Mathlib

/-!
# Utilisation of SiHCl₃ in silicon deposition from H₂ with added HCl

Silicon deposits by SiHCl₃ + H₂ ⇌ Si + 3 HCl in a steady, stirred ideal-gas reactor at uniform temperature and pressure P. The net flux onto the silicon area A is kₛ(C − C_eq), with C the SiHCl₃ concentration and C_eq its equilibrium value. The equilibrium SiHCl₃ mole fraction is kk·(HCl fraction)³/(H₂ fraction), where kk = P/(K·p°), K is the equilibrium constant and p° the standard pressure.

ys, bs, ws are the feed mole fractions of SiHCl₃, HCl, H₂; x is the utilisation (Si deposited per SiHCl₃ fed); d = kₛA/Q is the Damköhler number, Q the inlet volume flow; sr = ys·ws/(kk·bs³) is the inlet saturation ratio.

The simple model fixes C_eq and the flow at feed values; its utilisation ceiling for sr > 1 is 1 − 1/sr. The full balance includes HCl produced, H₂ consumed and the change in moles.
-/

open Real

namespace UtilisationOfSihclInSiliconDeposition

/-- The utilisation of the simple model, (1 − 1/sr)·d/(1 + d), has the derivative (1 − 1/sr)/(1 + d)² with respect to the Damköhler number d at fixed sr. -/
theorem deriv_utilisation_wrt_damkoehler (d sr : ℝ) (hd : 0 < d) (hsr : 0 < sr) :
    deriv (fun d ↦ (1 - 1 / sr) * d / (1 + d)) d = (1 - 1 / sr) / (1 + d) ^ 2 := by
  have hder : HasDerivAt (fun d ↦ (1 - 1 / sr) * d / (1 + d)) _ d :=
    ((hasDerivAt_id' _).const_mul (1 - 1 / sr)).fun_div ((hasDerivAt_id' _).const_add 1) (by positivity)
  rw [hder.deriv]
  ring

/-- Subtracting from 1 the unused fraction imposed by equilibrium, 1/sr, and that due to the finite surface rate, (1 − 1/sr)/(1 + d), leaves the utilisation of the simple model, d·(1 − 1/sr)/(1 + d). -/
theorem one_sub_unused_fractions_eq_utilisation (d sr : ℝ) (hd : 0 < d) (hsr : 0 < sr) :
    1 - (1 / sr + (1 - 1 / sr) / (1 + d)) = d * (1 - 1 / sr) / (1 + d) := by
  field_simp
  ring

/-- Let HCl replace H₂ in the feed at fixed ys, so that the H₂ fraction is 1 − ys − bs. Then bs times the derivative of the ceiling 1 − 1/sr with respect to bs equals −(3 + bs/(1 − ys − bs))/sr, where 1/sr = kk·bs³/(ys·(1 − ys − bs)). -/
theorem hcl_fraction_mul_deriv_ceiling (ys bs kk : ℝ) (hys : 0 < ys) (hbs : 0 < bs) (hkk : 0 < kk)
    (hne : ys * (1 - ys - bs) ≠ 0) (hne1 : 1 - ys - bs ≠ 0) :
    bs * deriv (fun bs ↦ 1 - kk * bs ^ 3 / (ys * (1 - ys - bs))) bs = (-(3 + bs / (1 - ys - bs))) * kk * bs ^ 3 / (ys * (1 - ys - bs)) := by
  have hder : HasDerivAt (fun bs ↦ 1 - kk * bs ^ 3 / (ys * (1 - ys - bs))) _ bs :=
    ((((hasDerivAt_id' _).fun_pow 3).const_mul kk).fun_div (((hasDerivAt_id' _).const_sub (1 - ys)).const_mul ys) hne).const_sub 1
  rw [hder.deriv]
  field_simp
  ring

/-- In the full balance the equilibrium mole fraction of SiHCl₃ is kk·(bs + 3·ys·x)³/((ws − ys·x)·(1 + ys·x)²). Its logarithmic derivative with respect to the utilisation x is ys·(9/(bs + 3·ys·x) + 1/(ws − ys·x) − 2/(1 + ys·x)). -/
theorem log_deriv_equilibrium_fraction_wrt_utilisation (x ys bs ws kk : ℝ) (hx : 0 < x) (hys : 0 < ys) (hbs : 0 < bs) (hws : 0 < ws)
    (hkk : 0 < kk)
    (hne : kk * (bs + 3 * ys * x) ^ 3 / ((ws - ys * x) * (1 + ys * x) ^ 2) ≠ 0)
    (hne1 : (ws - ys * x) * (1 + ys * x) ^ 2 ≠ 0) (hne2 : ws - ys * x ≠ 0) :
    deriv (fun x ↦ kk * (bs + 3 * ys * x) ^ 3 / ((ws - ys * x) * (1 + ys * x) ^ 2)) x / (kk * (bs + 3 * ys * x) ^ 3 / ((ws - ys * x) * (1 + ys * x) ^ 2)) = ys * (9 / (bs + 3 * ys * x) + 1 / (ws - ys * x) - 2 / (1 + ys * x)) := by
  have hder : HasDerivAt (fun x ↦ kk * (bs + 3 * ys * x) ^ 3 / ((ws - ys * x) * (1 + ys * x) ^ 2)) _ x :=
    (((((hasDerivAt_id' _).const_mul (3 * ys)).const_add bs).fun_pow 3).const_mul kk).fun_div ((((hasDerivAt_id' _).const_mul ys).const_sub ws).fun_mul ((((hasDerivAt_id' _).const_mul ys).const_add 1).fun_pow 2)) hne1
  rw [hder.deriv]
  field_simp
  ring

/-- In the full balance, take as driving force the SiHCl₃ mole fraction minus its equilibrium value, all divided by ys. Its derivative with respect to the utilisation x at x = 0 is −(1 + ε), where ε = ys + (kk·bs³/ws)·(9/bs + 1/ws − 2). -/
theorem deriv_driving_force_at_zero_utilisation (ys bs ws kk : ℝ) (hys : 0 < ys) (hbs : 0 < bs) (hws : 0 < ws) (hkk : 0 < kk)
    (hne : 1 + ys * 0 ≠ 0) (hne1 : ys * (ws - ys * 0) * (1 + ys * 0) ^ 2 ≠ 0) :
    deriv (fun x ↦ (1 - x) / (1 + ys * x) - kk * (bs + 3 * ys * x) ^ 3 / (ys * (ws - ys * x) * (1 + ys * x) ^ 2)) 0 = -(1 + ys + kk * bs ^ 3 / ws * (9 / bs + 1 / ws - 2)) := by
  have hder : HasDerivAt (fun x ↦ (1 - x) / (1 + ys * x) - kk * (bs + 3 * ys * x) ^ 3 / (ys * (ws - ys * x) * (1 + ys * x) ^ 2)) _ 0 :=
    (((hasDerivAt_id' _).const_sub 1).fun_div (((hasDerivAt_id' _).const_mul ys).const_add 1) (by positivity)).fun_sub ((((((hasDerivAt_id' _).const_mul (3 * ys)).const_add bs).fun_pow 3).const_mul kk).fun_div (((((hasDerivAt_id' _).const_mul ys).const_sub ws).const_mul ys).fun_mul ((((hasDerivAt_id' _).const_mul ys).const_add 1).fun_pow 2)) (by positivity))
  rw [hder.deriv]
  grind

end UtilisationOfSihclInSiliconDeposition
